import Mathlib

/-!
# Hall conductance and Berry curvature of a field-induced spin-density wave

A layer of parallel chains with spacing bs lies in a perpendicular magnetic field Bf. Its electrons have charge −es, and hs is ħ. At zero temperature, a pinned mean-field spin-density wave with wave vector Qx along the chains opens a gap of index nn at the Fermi level; nn is physically an integer, here any positive real. The states below this gap have density (Qx − nn·es·Bf·bs/hs)/(π·bs) per unit area. The Středa formula gives the Hall conductance per layer as −es times its derivative with respect to Bf at fixed Qx.

Near the gap, coupled states have energies ±Ex, with Ex = √(xi² + d²), where xi is half their uncoupled energy difference and d is half the gap width. The lower band's Berry connection is nn·(1 − xi/Ex)/2 along the transverse phase p (transverse wave number times bs) and zero along xi.
-/

open Real

namespace HallConductanceAndBerryCurvatureOf

/-- The charge −es times the derivative, with respect to the field Bf at fixed Qx, of the number of states per unit area below the gap equals 2·nn·es²/(2π·hs), that is 2·nn in units of e²/h. -/
theorem streda_derivative_eq_two_n_e_sq_over_h (Bf Qx es bs hs nn : ℝ) (hBf : 0 < Bf) (hQx : 0 < Qx) (hes : 0 < es) (hbs : 0 < bs)
    (hhs : 0 < hs) (hnn : 0 < nn) :
    (-es) * deriv (fun Bf ↦ (Qx - nn * es * Bf * bs / hs) / (π * bs)) Bf = 2 * nn * es ^ 2 / (2 * π * hs) := by
  have hder : HasDerivAt (fun Bf ↦ (Qx - nn * es * Bf * bs / hs) / (π * bs)) _ Bf :=
    (((((hasDerivAt_id' _).const_mul (nn * es)).mul_const bs).div_const hs).const_sub Qx).div_const (π * bs)
  rw [hder.deriv]
  field_simp

/-- The derivative of the Berry connection nn·(1 − xi/√(xi² + d²))/2 with respect to xi, which is the Berry curvature of the lower band, equals −nn·d²/(2·Ex³). -/
theorem berry_connection_deriv_eq_curvature (d xi nn Ex : ℝ) (hd : 0 < d) (hnn : 0 < nn) (hne : √(xi ^ 2 + d ^ 2) ≠ 0)
    (hne1 : 2 * Ex ^ 3 ≠ 0) (eEx : Ex = √(xi ^ 2 + d ^ 2)) :
    deriv (fun xi ↦ nn * (1 - xi / √(xi ^ 2 + d ^ 2)) / 2) xi = (-nn) * d ^ 2 / (2 * Ex ^ 3) := by
  subst eEx
  have hder : HasDerivAt (fun xi ↦ nn * (1 - xi / √(xi ^ 2 + d ^ 2)) / 2) _ xi :=
    ((((hasDerivAt_id' _).fun_div ((((hasDerivAt_id' _).fun_pow 2).add_const (d ^ 2)).sqrt (by positivity)) hne).const_sub 1).const_mul nn).div_const 2
  rw [hder.deriv]
  field_simp
  rw [Real.sq_sqrt (by positivity)]
  ring

end HallConductanceAndBerryCurvatureOf
